import Mathlib

/-!
# Release of a quencher from a resist film into water

From time zero, water covers a resist film and takes up an amine quencher from a thin surface layer. The layer is well mixed and holds a finite stock; nothing returns from the water. The outward flux per area is the constant transfer velocity kk times the concentration in the layer. Here bb is the layer's constant thickness, cc the initial concentration of extractable quencher, tt the contact time and ss a positive scaling factor. The amount released per area up to tt is cc·bb·(1 − exp(−kk·tt/bb)).

Two error-free readings of this amount, y₁ and y₂, are taken at contact times T and 2T. Am is the long-time limit of the released amount per area, cc·bb, and q = exp(−kk·T/bb).
-/

open Real

namespace ReleaseOfAQuencherFromA

/-- For the concentration cc·exp(−kk·tt/bb), the thickness times the time derivative of the concentration equals minus the transfer velocity times the concentration. -/
theorem exponential_concentration_satisfies_layer_balance (cc kk bb tt : ℝ) (hcc : 0 < cc) (hkk : 0 < kk) (hbb : 0 < bb) (htt : 0 < tt) :
    bb * deriv (fun tt ↦ cc * exp ((-kk) * tt / bb)) tt = (-kk) * cc * exp ((-kk) * tt / bb) := by
  have hder : HasDerivAt (fun tt ↦ cc * exp ((-kk) * tt / bb)) _ tt :=
    (((hasDerivAt_id' _).const_mul (-kk)).div_const bb).exp.const_mul cc
  rw [hder.deriv]
  field_simp

/-- The released amount per area stays the same when the layer thickness and the transfer velocity are multiplied by ss and the initial concentration is divided by ss. -/
theorem released_amount_invariant_under_thickness_rescaling (cc kk bb tt ss : ℝ) (hcc : 0 < cc) (hkk : 0 < kk) (hbb : 0 < bb) (htt : 0 < tt)
    (hss : 0 < ss) :
    cc / ss * (ss * bb) * (1 - exp ((-(ss * kk)) * tt / (ss * bb))) = cc * bb * (1 - exp ((-kk) * tt / bb)) := by
  field_simp

/-- For the readings y₁ = Am·(1 − q) and y₂ = Am·(1 − q²), with 2y₁ − y₂ not zero, the quotient y₁²/(2y₁ − y₂) equals the final released amount Am. -/
theorem final_amount_from_two_readings (Am q : ℝ) (hAm : 0 < Am) (hq : 0 < q) (hne : 2 * (Am * (1 - q)) - Am * (1 - q ^ 2) ≠ 0) :
    (Am * (1 - q)) ^ 2 / (2 * (Am * (1 - q)) - Am * (1 - q ^ 2)) = Am := by
  grind

end ReleaseOfAQuencherFromA
